import Mathlib

/-!
# Cation fraction of a hafnium silicate film grown by atomic layer deposition

A hafnium silicate film is grown by atomic layer deposition in supercycles, each a block of m HfO₂ cycles followed by a block of n SiO₂ cycles. An HfO₂ cycle deposits yA Hf atoms per area, and a SiO₂ cycle deposits yB Si atoms per area. If this holds for every cycle, the Si fraction of the cations (Si atoms divided by Hf and Si atoms together) is X = n·yB/(m·yA + n·yB).

In a variant, the blocks are lengthened by the factor q to q·m and q·n cycles, and the first SiO₂ cycle after each HfO₂ block deposits u·yB Si atoms per area instead of yB.
-/

open Real

namespace CationFractionOfAHafniumSilicate

/-- With blocks of q·m and q·n cycles and a first SiO₂ cycle that deposits u·yB, the Si fraction of the cations is the same as for m HfO₂ cycles and n − (1 − u)/q SiO₂ cycles that each deposit their regular yA or yB. -/
theorem si_fraction_with_altered_first_cycle (m n yA yB q u : ℝ) (hm : 0 < m) (hn : 0 < n) (hyA : 0 < yA) (hyB : 0 < yB) (hq : 0 < q)
    (hu : 0 < u) (hne : q * m * yA + (q * n - 1 + u) * yB ≠ 0)
    (hne1 : m * yA + (n - (1 - u) / q) * yB ≠ 0) :
    (q * n - 1 + u) * yB / (q * m * yA + (q * n - 1 + u) * yB) = (n - (1 - u) / q) * yB / (m * yA + (n - (1 - u) / q) * yB) := by
  grind

/-- The derivative of the Si fraction with respect to yB, the number of Si atoms per area that a SiO₂ cycle deposits, is X·(1 − X)/yB at fixed m, n and yA. -/
theorem deriv_si_fraction_wrt_si_per_cycle (m n yA yB X : ℝ) (hm : 0 < m) (hn : 0 < n) (hyA : 0 < yA) (hyB : 0 < yB)
    (eX : X = n * yB / (m * yA + n * yB)) :
    deriv (fun yB ↦ n * yB / (m * yA + n * yB)) yB = X * (1 - X) / yB := by
  subst eX
  have hder : HasDerivAt (fun yB ↦ n * yB / (m * yA + n * yB)) _ yB :=
    ((hasDerivAt_id' _).const_mul n).fun_div (((hasDerivAt_id' _).const_mul n).const_add (m * yA)) (by positivity)
  rw [hder.deriv]
  field_simp

/-- The derivative of the Si fraction with respect to yA, the number of Hf atoms per area that an HfO₂ cycle deposits, is −X·(1 − X)/yA at fixed m, n and yB. -/
theorem deriv_si_fraction_wrt_hf_per_cycle (m n yA yB X : ℝ) (hm : 0 < m) (hn : 0 < n) (hyA : 0 < yA) (hyB : 0 < yB)
    (eX : X = n * yB / (m * yA + n * yB)) :
    deriv (fun yA ↦ n * yB / (m * yA + n * yB)) yA = (-X) * (1 - X) / yA := by
  subst eX
  have hder : HasDerivAt (fun yA ↦ n * yB / (m * yA + n * yB)) _ yA :=
    (hasDerivAt_const _ (n * yB)).fun_div (((hasDerivAt_id' _).const_mul m).add_const (n * yB)) (by positivity)
  rw [hder.deriv]
  field_simp
  ring

end CationFractionOfAHafniumSilicate
